import Mathlib

/-!
# Capillary suction at the front of a molten sphere spreading on a flat pad

A molten Sn-Bi sphere touches a flat, rigid silver pad that it wets completely (contact angle zero); gravity is neglected. In the theorems, b is the radius of the sphere, x is the wetted radius, and g is the surface tension of the melt, all positive. For x² ≪ b², the gap between sphere and pad at the front is approximated by h = x²/(2b). The meniscus bridging this gap is taken to have radius of curvature h/2, so the liquid behind it lies below ambient pressure by about 2g/h. This suction pulls the front outwards. Two other pressure terms are compared with it: g/x, from the curvature around the symmetry axis, and 2g/b, the capillary pressure inside the sphere. The theorems are algebraic identities between these model expressions.
-/

open Real

namespace CapillarySuctionAtTheFrontOf

/-- With the gap h = x²/(2b), the meniscus suction 2g/h equals 4gb/x². -/
theorem meniscus_suction_in_parabolic_gap (x b g : ℝ) (hx : 0 < x) (hb : 0 < b) (hg : 0 < g) :
    2 * g / (x ^ 2 / (2 * b)) = 4 * g * b / x ^ 2 := by
  field_simp
  ring

/-- The ratio of the pressure g/x from the curvature around the axis to the meniscus suction 4gb/x² is x/(4b). -/
theorem azimuthal_pressure_to_suction_ratio (x b g : ℝ) (hx : 0 < x) (hb : 0 < b) (hg : 0 < g) :
    g / x / (4 * g * b / x ^ 2) = x / (4 * b) := by
  field_simp

/-- The ratio of the capillary pressure 2g/b inside the sphere to the meniscus suction 4gb/x² is x²/(2b²). -/
theorem sphere_pressure_to_suction_ratio (x b g : ℝ) (hx : 0 < x) (hb : 0 < b) (hg : 0 < g) :
    2 * g / b / (4 * g * b / x ^ 2) = x ^ 2 / (2 * b ^ 2) := by
  field_simp
  ring

end CapillarySuctionAtTheFrontOf
